import Mathlib

/-!
# Loss of live chain ends by bridging in polyurea film growth

A polyurea film grows by cycles of a diamine pulse followed by a diisocyanate pulse. A diamine either caps one live chain end, which stays live, or bridges two ends at most L apart, which both die. No new ends form, and the ends remain Poisson distributed in a plane. Each pair within reach closes at rate q per unit of pulse progress. The areal density ρ of live ends then obeys dρ/dt = −aρ², with a = qπL², so each pulse adds a to 1/ρ.

In the theorems, s is the initial areal density of live ends, and a is the loss coefficient qπL². The variable t is the progress of diamine exposure, which advances by 1 during a pulse, and n is the number of completed cycles, treated as a real number. All four are taken to be positive.
-/

open Real

namespace LossOfLiveChainEndsBy

/-- The density s/(1 + a·s·t) satisfies the second-order loss law: its derivative with respect to the progress t equals −a times its square. -/
theorem live_end_density_solves_second_order_loss_law (s a t : ℝ) (hs : 0 < s) (ha : 0 < a) (ht : 0 < t) :
    deriv (fun t ↦ s / (1 + a * s * t)) t = (-a) * (s / (1 + a * s * t)) ^ 2 := by
  have hder : HasDerivAt (fun t ↦ s / (1 + a * s * t)) _ t :=
    (hasDerivAt_const _ s).fun_div (((hasDerivAt_id' _).const_mul (a * s)).const_add 1) (by positivity)
  rw [hder.deriv]
  field_simp
  ring

/-- If the density of live ends after n cycles is s/(1 + a·s·n), then adding a to its reciprocal gives the density s/(1 + a·s·(n + 1)), the same expression at cycle n + 1. -/
theorem adding_loss_coefficient_to_reciprocal_density_advances_one_cycle (s a n : ℝ) (hs : 0 < s) (ha : 0 < a) (hn : 0 < n) :
    1 / ((1 + a * s * n) / s + a) = s / (1 + a * s * (n + 1)) := by
  field_simp
  ring

end LossOfLiveChainEndsBy
